import Mathlib

/-!
# Lattice parameter and strain of a free-standing Si/SiGe/Si membrane

A flat, free-standing Si/SiGe/Si membrane has coherent, linearly elastic layers with common in-plane lattice parameter tt. Their relaxed lattice parameters are b1, b2, b3, and their stiffnesses (biaxial modulus times relaxed thickness) are w1, w2, w5. E3 is the elastic energy per in-plane unit cell, and abar the stiffness-weighted mean lattice parameter. Ecom is the energy per area when all layers are given the same reference area, and acom the lattice parameter minimising it.

The alloy's share of the total stiffness is ph, the misfit ff is the alloy-to-silicon lattice parameter ratio minus 1, and q multiplies the alloy-to-silicon stiffness ratio.

For germanium fraction xx, the model takes a misfit proportional to xx and an alloy modulus 1 − bb·xx times that of silicon. Here g is alloy thickness over total silicon thickness, and phx the alloy's stiffness share.
-/

open Real

namespace LatticeParameterAndStrainOfA

/-- The elastic energy per unit cell exceeds its value at the stiffness-weighted mean lattice parameter by the total stiffness times the squared deviation from that mean. -/
theorem energy_excess_over_weighted_mean_lattice_parameter (tt w1 w2 w5 b1 b2 b3 E3 abar : ℝ) (hw1 : 0 < w1) (hw2 : 0 < w2) (hw5 : 0 < w5)
    (hb1 : 0 < b1) (hb2 : 0 < b2) (hb3 : 0 < b3)
    (eE3 : E3 = w1 * b1 ^ 2 * (tt / b1 - 1) ^ 2 + w2 * b2 ^ 2 * (tt / b2 - 1) ^ 2 + w5 * b3 ^ 2 * (tt / b3 - 1) ^ 2)
    (eabar : abar = (w1 * b1 + w2 * b2 + w5 * b3) / (w1 + w2 + w5)) :
    E3 - (w1 * b1 ^ 2 * (abar / b1 - 1) ^ 2 + w2 * b2 ^ 2 * (abar / b2 - 1) ^ 2 + w5 * b3 ^ 2 * (abar / b3 - 1) ^ 2) = (w1 + w2 + w5) * (tt - abar) ^ 2 := by
  subst eabar eE3
  field_simp
  ring

/-- With one reference area for all layers, the energy per area exceeds its value at acom by a quadratic term in the deviation from acom. The coefficient is the sum of each layer's stiffness divided by its squared relaxed lattice parameter. -/
theorem energy_excess_with_common_reference_area (tt w1 w2 w5 b1 b2 b3 Ecom acom : ℝ) (hw1 : 0 < w1) (hw2 : 0 < w2) (hw5 : 0 < w5)
    (hb1 : 0 < b1) (hb2 : 0 < b2) (hb3 : 0 < b3)
    (eEcom : Ecom = w1 * (tt / b1 - 1) ^ 2 + w2 * (tt / b2 - 1) ^ 2 + w5 * (tt / b3 - 1) ^ 2)
    (eacom : acom = (w1 / b1 + w2 / b2 + w5 / b3) / (w1 / b1 ^ 2 + w2 / b2 ^ 2 + w5 / b3 ^ 2)) :
    Ecom - (w1 * (acom / b1 - 1) ^ 2 + w2 * (acom / b2 - 1) ^ 2 + w5 * (acom / b3 - 1) ^ 2) = (w1 / b1 ^ 2 + w2 / b2 ^ 2 + w5 / b3 ^ 2) * (tt - acom) ^ 2 := by
  subst eacom eEcom
  field_simp
  ring

/-- With one reference area for all layers and a fixed stiffness share, the derivative of the membrane's lattice parameter, in units of that of silicon, with respect to the misfit equals the alloy's stiffness share at zero misfit. -/
theorem common_area_lattice_parameter_slope_at_zero_misfit (ph : ℝ) (hph : 0 < ph) (hne : 1 - ph + ph / (1 + 0) ^ 2 ≠ 0) (hne1 : (1 + 0) ^ 2 ≠ 0) :
    deriv (fun ff ↦ (1 - ph + ph / (1 + ff)) / (1 - ph + ph / (1 + ff) ^ 2)) 0 = ph := by
  have hder : HasDerivAt (fun ff ↦ (1 - ph + ph / (1 + ff)) / (1 - ph + ph / (1 + ff) ^ 2)) _ 0 :=
    (((hasDerivAt_const _ ph).fun_div ((hasDerivAt_id' _).const_add 1) (by positivity)).const_add (1 - ph)).fun_div (((hasDerivAt_const _ ph).fun_div (((hasDerivAt_id' _).const_add 1).fun_pow 2) (by positivity)).const_add (1 - ph)) (by positivity)
  rw [hder.deriv]
  ring

/-- When the alloy-to-silicon stiffness ratio is multiplied by q, the alloy's share of the total stiffness is multiplied by q / (1 + (q − 1)·ph). -/
theorem stiffness_share_factor_for_scaled_stiffness_ratio (ph q : ℝ) (hph : 0 < ph) (hq : 0 < q) (hne : 1 + q * ph / (1 - ph) ≠ 0)
    (hne1 : 1 - ph ≠ 0) (hne2 : 1 + (q - 1) * ph ≠ 0) :
    q * ph / (1 - ph) / (1 + q * ph / (1 - ph)) / ph = q / (1 + (q - 1) * ph) := by
  field_simp
  ring

/-- The silicon strain is proportional to xx·phx in this model, and its logarithmic derivative with respect to the logarithm of the germanium fraction is 1 − (1 − phx)·bb·xx / (1 − bb·xx) at fixed thicknesses. -/
theorem log_derivative_of_silicon_strain_in_germanium_fraction (xx bb g phx : ℝ) (hxx : 0 < xx) (hbb : 0 < bb) (hg : 0 < g)
    (hne : (1 - bb * xx) * g + 1 ≠ 0) (hne1 : xx * phx ≠ 0) (hne2 : 1 - bb * xx ≠ 0)
    (ephx : phx = (1 - bb * xx) * g / ((1 - bb * xx) * g + 1)) :
    xx * deriv (fun xx ↦ xx * ((1 - bb * xx) * g / ((1 - bb * xx) * g + 1))) xx / (xx * phx) = 1 - (1 - phx) * bb * xx / (1 - bb * xx) := by
  subst ephx
  have hder : HasDerivAt (fun xx ↦ xx * ((1 - bb * xx) * g / ((1 - bb * xx) * g + 1))) _ xx :=
    (hasDerivAt_id' _).fun_mul (((((hasDerivAt_id' _).const_mul bb).const_sub 1).mul_const g).fun_div (((((hasDerivAt_id' _).const_mul bb).const_sub 1).mul_const g).add_const 1) hne)
  rw [hder.deriv]
  grind

end LatticeParameterAndStrainOfA
